import Mathlib

/-!
# Cubic B-spline (blip) orbitals: the sum of overlapping blips and the midpoint kinetic-energy error

A plane wave exp(iGx) is represented by cubic B-splines (blips) on a grid of spacing h. The blip is f(u) = 1 − 3u²/2 + 3|u|³/4 for |u| ≤ 1, (2 − |u|)³/4 for 1 ≤ |u| ≤ 2, and zero beyond. The symbol t is the fractional position within a grid interval. For 0 ≤ t ≤ 1, the four blips that contribute have the values b0 = f(t + 1), b1 = f(t), b2 = f(1 − t) and b3 = f(2 − t).

The symbol q = Gh is the dimensionless wave number. The representation φ has local kinetic energy T_L = −φ″/(2φ), against the exact T₀ = G²/2 (atomic units). It is taken as given that the relative error T_L/T₀ − 1 has the leading term (q²/2)(t² − t + 1/6) for small q.
-/

open Real

namespace CubicBSplineBlipOrbitalsThe

/-- The four cubic pieces b0, b1, b2 and b3, which give the blip values within a grid interval, add up to 3/2 independently of the position t > 0. -/
theorem four_overlapping_blips_sum_to_three_halves (t b0 b1 b2 b3 : ℝ) (ht : 0 < t) (eb0 : b0 = (2 - (t + 1)) ^ 3 / 4)
    (eb1 : b1 = 1 - 3 * t ^ 2 / 2 + 3 * t ^ 3 / 4)
    (eb2 : b2 = 1 - 3 * (1 - t) ^ 2 / 2 + 3 * (1 - t) ^ 3 / 4)
    (eb3 : b3 = (2 - (2 - t)) ^ 3 / 4) :
    b0 + b1 + b2 + b3 = 3 / 2 := by
  subst eb3 eb2 eb1 eb0
  ring

/-- Midway between grid points, at t = 1/2, the leading term (q²/2)(t² − t + 1/6) of the relative error in the local kinetic energy equals −q²/24, for q > 0. -/
theorem leading_kinetic_energy_error_at_midpoint (q : ℝ) (hq : 0 < q) :
    q ^ 2 * ((1 / 2) ^ 2 - 1 / 2 + 1 / 6) / 2 = (-q ^ 2) / 24 := by
  ring

end CubicBSplineBlipOrbitalsThe
